import Mathlib

/-!
# Area bound for a heteroleptic precursor and adsorption on a four-cell ring

A precursor with p ligands L and q ligands X binds irreversibly to a hydroxylated surface, losing on average n ligands, u of them L. Retained L and X occupy non-overlapping areas bL and bX. Agen is the mean footprint per adsorbate, so 1/Agen bounds the adsorbates per area.

In a model with p=1, q=3, n=2 and bL=3·bX, the surface consists of four-cell rings (cell area bX) with enough protons. Channel A keeps L and fills four cells; channel B loses L and fills two adjacent cells. Each open placement fills at constant rate wA or wB; f=wB/(wA+wB) is the branching fraction and tau=(wA+wB)·time the dose. P0, PA, PB, PBB are the probabilities that an initially empty ring holds nothing, one A, one B, two B. mbar is the mean number of adsorbates per ring, ubar the fraction that lost L, and usat its saturation value.
-/

open Real

namespace AreaBoundForAHeterolepticPrecursor

/-- When u ligands L and n − u ligands X are lost on average, the mean footprint equals p·bL + (q − n)·bX − u·(bL − bX). -/
theorem mean_footprint_linear_in_bulky_ligand_loss (p q u n bL bX Agen : ℝ) (hp : 0 < p) (hq : 0 < q) (hu : 0 < u) (hn : 0 < n)
    (hbL : 0 < bL) (hbX : 0 < bX) (eAgen : Agen = (p - u) * bL + (q - (n - u)) * bX) :
    Agen = p * bL + (q - n) * bX - u * (bL - bX) := by
  subst eAgen
  ring

/-- At a fixed number n of lost ligands and a nonzero mean footprint, the derivative of the area bound 1/Agen with respect to u is (bL − bX)/Agen². -/
theorem area_bound_slope_at_fixed_total_loss (p q u n bL bX Agen : ℝ) (hp : 0 < p) (hq : 0 < q) (hu : 0 < u) (hn : 0 < n)
    (hbL : 0 < bL) (hbX : 0 < bX) (hne : (p - u) * bL + (q - (n - u)) * bX ≠ 0)
    (hne1 : Agen ^ 2 ≠ 0) (eAgen : Agen = (p - u) * bL + (q - (n - u)) * bX) :
    deriv (fun u ↦ 1 / ((p - u) * bL + (q - (n - u)) * bX)) u = (bL - bX) / Agen ^ 2 := by
  subst eAgen
  have hder : HasDerivAt (fun u ↦ 1 / ((p - u) * bL + (q - (n - u)) * bX)) _ u :=
    (hasDerivAt_const _ 1).fun_div ((((hasDerivAt_id' _).const_sub p).mul_const bL).fun_add ((((hasDerivAt_id' _).const_sub n).const_sub q).mul_const bX)) hne
  rw [hder.deriv]
  ring

/-- The probability PA = (1 − f)(1 − exp(−4·tau)) of a ring filled by one A adsorbate satisfies dPA/dtau = 4(1 − f)·P0, where P0 = exp(−4·tau). -/
theorem one_long_block_probability_satisfies_rate_equation (f tau P0 : ℝ) (hf : 0 < f) (htau : 0 < tau) (eP0 : P0 = exp ((-4) * tau)) :
    deriv (fun tau ↦ (1 - f) * (1 - exp ((-4) * tau))) tau = 4 * (1 - f) * P0 := by
  subst eP0
  have hder : HasDerivAt (fun tau ↦ (1 - f) * (1 - exp ((-4) * tau))) _ tau :=
    (((hasDerivAt_id' _).const_mul (-4)).exp.const_sub 1).const_mul (1 - f)
  rw [hder.deriv]
  ring

/-- The closed form for the probability of a ring with exactly one B adsorbate satisfies dPB/dtau = 4f·P0 − f·PB. -/
theorem one_short_block_probability_satisfies_rate_equation (f tau P0 PB : ℝ) (hf : 0 < f) (htau : 0 < tau) (hne : 4 - f ≠ 0)
    (eP0 : P0 = exp ((-4) * tau))
    (ePB : PB = 4 * f / (4 - f) * (exp ((-f) * tau) - exp ((-4) * tau))) :
    deriv (fun tau ↦ 4 * f / (4 - f) * (exp ((-f) * tau) - exp ((-4) * tau))) tau = 4 * f * P0 - f * PB := by
  subst ePB eP0
  have hder : HasDerivAt (fun tau ↦ 4 * f / (4 - f) * (exp ((-f) * tau) - exp ((-4) * tau))) _ tau :=
    (((hasDerivAt_id' _).const_mul (-f)).exp.fun_sub ((hasDerivAt_id' _).const_mul (-4)).exp).const_mul (4 * f / (4 - f))
  rw [hder.deriv]
  field_simp
  ring

/-- The closed form for the probability of a ring with two B adsorbates satisfies dPBB/dtau = f·PB. -/
theorem two_short_blocks_probability_satisfies_rate_equation (f tau PB : ℝ) (hf : 0 < f) (htau : 0 < tau) (hne : 4 - f ≠ 0)
    (ePB : PB = 4 * f / (4 - f) * (exp ((-f) * tau) - exp ((-4) * tau))) :
    deriv (fun tau ↦ f * (1 - (4 * exp ((-f) * tau) - f * exp ((-4) * tau)) / (4 - f))) tau = f * PB := by
  subst ePB
  have hder : HasDerivAt (fun tau ↦ f * (1 - (4 * exp ((-f) * tau) - f * exp ((-4) * tau)) / (4 - f))) _ tau :=
    ((((((hasDerivAt_id' _).const_mul (-f)).exp.const_mul 4).fun_sub (((hasDerivAt_id' _).const_mul (-4)).exp.const_mul f)).div_const (4 - f)).const_sub 1).const_mul f
  rw [hder.deriv]
  ring

/-- The closed forms for the probabilities of the four ring states add up to 1 at every positive dose. -/
theorem ring_state_probabilities_sum_to_one (f tau P0 PA PB PBB : ℝ) (hf : 0 < f) (htau : 0 < tau) (hne : 4 - f ≠ 0)
    (eP0 : P0 = exp ((-4) * tau)) (ePA : PA = (1 - f) * (1 - exp ((-4) * tau)))
    (ePB : PB = 4 * f / (4 - f) * (exp ((-f) * tau) - exp ((-4) * tau)))
    (ePBB : PBB = f * (1 - (4 * exp ((-f) * tau) - f * exp ((-4) * tau)) / (4 - f))) :
    P0 + PA + PB + PBB = 1 := by
  subst ePBB ePB ePA eP0
  field_simp
  ring

/-- The mean number of adsorbates per ring, PA + PB + 2·PBB, equals 1 + f − [4f·exp(−f·tau) + (4 − f − f²)·exp(−4·tau)]/(4 − f). -/
theorem mean_adsorbates_per_ring_closed_form (f tau PA PB PBB mbar : ℝ) (hf : 0 < f) (htau : 0 < tau) (hne : 4 - f ≠ 0)
    (ePA : PA = (1 - f) * (1 - exp ((-4) * tau)))
    (ePB : PB = 4 * f / (4 - f) * (exp ((-f) * tau) - exp ((-4) * tau)))
    (ePBB : PBB = f * (1 - (4 * exp ((-f) * tau) - f * exp ((-4) * tau)) / (4 - f)))
    (embar : mbar = 1 + f - (4 * f * exp ((-f) * tau) + (4 - f - f ^ 2) * exp ((-4) * tau)) / (4 - f)) :
    PA + PB + 2 * PBB = mbar := by
  subst embar ePBB ePB ePA
  field_simp
  ring

/-- The mean number of adsorbates per ring is the probability 1 − exp(−4·tau) that the ring holds at least one adsorbate plus the probability PBB that it holds two. -/
theorem mean_adsorbates_eq_occupied_plus_doubly_occupied_probability (f tau PBB mbar : ℝ) (hf : 0 < f) (htau : 0 < tau) (hne : 4 - f ≠ 0)
    (ePBB : PBB = f * (1 - (4 * exp ((-f) * tau) - f * exp ((-4) * tau)) / (4 - f)))
    (embar : mbar = 1 + f - (4 * f * exp ((-f) * tau) + (4 - f - f ^ 2) * exp ((-4) * tau)) / (4 - f)) :
    mbar = 1 - exp ((-4) * tau) + PBB := by
  subst embar ePBB
  field_simp
  ring

/-- The mean number of adsorbates per ring times their mean footprint in cells, 3(1 − ubar) + (1 + ubar), divided by the four cells of the ring, equals 1 − P0 − PB/2, the covered fraction found by counting cells. -/
theorem covered_fraction_from_footprint_matches_cell_count (f tau P0 PB mbar PBB ubar : ℝ) (hf : 0 < f) (htau : 0 < tau) (hne : 4 - f ≠ 0)
    (hne1 : mbar ≠ 0) (eP0 : P0 = exp ((-4) * tau))
    (ePB : PB = 4 * f / (4 - f) * (exp ((-f) * tau) - exp ((-4) * tau)))
    (embar : mbar = 1 + f - (4 * f * exp ((-f) * tau) + (4 - f - f ^ 2) * exp ((-4) * tau)) / (4 - f))
    (ePBB : PBB = f * (1 - (4 * exp ((-f) * tau) - f * exp ((-4) * tau)) / (4 - f)))
    (eubar : ubar = (PB + 2 * PBB) / mbar) :
    mbar * (3 * (1 - ubar) + (1 + ubar)) / 4 = 1 - P0 - PB / 2 := by
  subst eubar ePBB embar ePB eP0
  grind

/-- At the saturated composition usat = 2f/(1 + f), the mean footprint per adsorbate is 4/(1 + f) cells. -/
theorem saturated_mean_footprint_in_cells (f usat : ℝ) (hf : 0 < f) (eusat : usat = 2 * f / (1 + f)) :
    3 * (1 - usat) + (1 + usat) = 4 / (1 + f) := by
  subst eusat
  field_simp
  ring

/-- The saturated fraction usat = 2f/(1 + f) of adsorbates that lost L, minus the branching fraction f, equals f(1 − f)/(1 + f). -/
theorem saturated_composition_minus_branching_fraction (f usat : ℝ) (hf : 0 < f) (eusat : usat = 2 * f / (1 + f)) :
    usat - f = f * (1 - f) / (1 + f) := by
  subst eusat
  field_simp
  ring

end AreaBoundForAHeterolepticPrecursor
